import Mathlib

/-!
# Force of a Gaussian core–core correction with the prefactor 1/R and with a wrong screened prefactor

In MNDO-type methods such as PM6, the core–core energy of two atoms at distance R contains a Gaussian correction (K/R)·G, with G = exp(−bs·(R − cs)²), centre cs and width parameter bs. K is the product of the two core charge numbers and the amplitude. Force is minus the R-derivative of energy; the theorems omit the constant factor K. A wrong variant replaces 1/R by the screened interaction 1/√(R² + ds²), where ds is the sum of the atoms' screening lengths. In the two force formulas x is R; in the theorem on the Gaussian's slope, x is the displacement R − cs. With σ = 1/√(2·bs), scaled displacement u = (R − cs)/σ and relative width es = σ/cs, the correct force is K·f/(cs·σ), where f = [u/(1 + es·u) + es/(1 + es·u)²]·exp(−u²/2) is the scaled force.
-/

open Real

namespace ForceOfAGaussianCoreCore

/-- At distance x > 0, the force of the wrong variant G/√(x² + ds²), minus its derivative with respect to x, is [2·bs·(x − cs) + x/(x² + ds²)]·G/√(x² + ds²). -/
theorem force_with_wrong_screened_prefactor (x bs cs ds : ℝ) (hx : 0 < x) (hbs : 0 < bs) (hcs : 0 < cs) (hds : 0 < ds) :
    -deriv (fun x ↦ exp ((-bs) * (x - cs) ^ 2) / √(x ^ 2 + ds ^ 2)) x = (2 * bs * (x - cs) + x / (x ^ 2 + ds ^ 2)) * exp ((-bs) * (x - cs) ^ 2) / √(x ^ 2 + ds ^ 2) := by
  have hder : HasDerivAt (fun x ↦ exp ((-bs) * (x - cs) ^ 2) / √(x ^ 2 + ds ^ 2)) _ x :=
    ((((hasDerivAt_id' _).sub_const cs).fun_pow 2).const_mul (-bs)).exp.fun_div ((((hasDerivAt_id' _).fun_pow 2).add_const (ds ^ 2)).sqrt (by positivity)) (by positivity)
  rw [hder.deriv]
  field_simp
  rw [Real.sq_sqrt (by positivity)]
  ring

/-- At displacement x > 0 from the centre, the function 2·bs·x·exp(−bs·x²), which is minus the slope of the Gaussian, has the derivative 2·bs·(1 − 2·bs·x²)·exp(−bs·x²). -/
theorem derivative_of_negative_gaussian_slope (x bs : ℝ) (hx : 0 < x) (hbs : 0 < bs) :
    deriv (fun x ↦ 2 * bs * x * exp ((-bs) * x ^ 2)) x = 2 * bs * (1 - 2 * bs * x ^ 2) * exp ((-bs) * x ^ 2) := by
  have hder : HasDerivAt (fun x ↦ 2 * bs * x * exp ((-bs) * x ^ 2)) _ x :=
    ((hasDerivAt_id' _).const_mul (2 * bs)).fun_mul (((hasDerivAt_id' _).fun_pow 2).const_mul (-bs)).exp
  rw [hder.deriv]
  ring

/-- At distance x > 0, the force of the correctly defined term G/x, minus its derivative with respect to x, is [2·bs·(x − cs) + 1/x]·G/x. -/
theorem force_with_inverse_distance_prefactor (x bs cs : ℝ) (hx : 0 < x) (hbs : 0 < bs) (hcs : 0 < cs) :
    -deriv (fun x ↦ exp ((-bs) * (x - cs) ^ 2) / x) x = (2 * bs * (x - cs) + 1 / x) * exp ((-bs) * (x - cs) ^ 2) / x := by
  have hder : HasDerivAt (fun x ↦ exp ((-bs) * (x - cs) ^ 2) / x) _ x :=
    ((((hasDerivAt_id' _).sub_const cs).fun_pow 2).const_mul (-bs)).exp.fun_div (hasDerivAt_id' _) (by positivity)
  rw [hder.deriv]
  field_simp
  ring

/-- At relative width es = 0, the scaled force f equals u·exp(−u²/2). -/
theorem scaled_force_at_zero_relative_width (u : ℝ) (hne : 1 + 0 * u ≠ 0) (hne1 : (1 + 0 * u) ^ 2 ≠ 0) :
    (u / (1 + 0 * u) + 0 / (1 + 0 * u) ^ 2) * exp ((-u ^ 2) / 2) = u * exp ((-u ^ 2) / 2) := by
  ring

/-- At fixed u, the derivative of the scaled force f with respect to the relative width es, taken at es = 0, is (1 − u²)·exp(−u²/2). -/
theorem scaled_force_first_order_coefficient_in_relative_width (u : ℝ) (hne : 1 + 0 * u ≠ 0) (hne1 : (1 + 0 * u) ^ 2 ≠ 0) :
    deriv (fun es ↦ (u / (1 + es * u) + es / (1 + es * u) ^ 2) * exp ((-u ^ 2) / 2)) 0 = (1 - u ^ 2) * exp ((-u ^ 2) / 2) := by
  have hder : HasDerivAt (fun es ↦ (u / (1 + es * u) + es / (1 + es * u) ^ 2) * exp ((-u ^ 2) / 2)) _ 0 :=
    (((hasDerivAt_const _ u).fun_div (((hasDerivAt_id' _).mul_const u).const_add 1) (by positivity)).fun_add ((hasDerivAt_id' _).fun_div ((((hasDerivAt_id' _).mul_const u).const_add 1).fun_pow 2) (by positivity))).mul_const (exp ((-u ^ 2) / 2))
  rw [hder.deriv]
  ring

end ForceOfAGaussianCoreCore
